import Mathlib

/-!
# A driven spin 1 with pumping, relaxation and dephasing: stationary populations and Rabi transient

An NV centre is modelled as a spin 1 (m = +, 0, −) obeying a Lindblad equation. G is the pumping rate from each of ± into 0, g the relaxation rate from any level to each other one, and √(2p)·S_z the dephasing operator. A microwave drives 0 ↔ + with detuning dl and coupling a, half the Rabi frequency; its coupling to − is dropped.

G1 = G + 3g and G2 = G/2 + 2g + p damp the population difference and coherence of the driven transition, and ss = 4a²/(G1·G2) is the saturation parameter. The stationary values, taken as given, are P0s for the population P₀, ws for P₀ − P₊, and g/G1 for P₋.

After a resonant drive starts at time t = 0, P₀ oscillates with damping rate mu = (G1 + G2)/2 and angular frequency nu = √(4a² − (G1 − G2)²/4), assumed real and positive.
-/

open Real

namespace ADrivenSpinWithPumpingRelaxation

/-- The closed forms for P0s (a Lorentzian dip in the detuning) and ws satisfy 2·P0s − ws + g/G1 = 1. That is, the stationary populations P₀ = P0s, P₊ = P0s − ws and P₋ = g/G1 add up to one. -/
theorem stationary_populations_sum_to_one (a G g p dl G1 G2 ss P0s ws : ℝ) (ha : 0 < a) (hG : 0 < G) (hg : 0 < g) (hp : 0 < p)
    (hne : 1 + ss + dl ^ 2 / G2 ^ 2 ≠ 0) (eG1 : G1 = G + 3 * g)
    (eG2 : G2 = G / 2 + 2 * g + p) (ess : ss = 4 * a ^ 2 / (G1 * G2))
    (eP0s : P0s = (G + g) / G1 - G / (2 * G1) * ss / (1 + ss + dl ^ 2 / G2 ^ 2))
    (ews : ws = G / G1 * (1 + dl ^ 2 / G2 ^ 2) / (1 + ss + dl ^ 2 / G2 ^ 2)) :
    2 * P0s - ws + g / G1 = 1 := by
  subst ews eP0s ess eG2 eG1
  field_simp
  ring

/-- For positive t, mu and nu, the function 1 − exp(−mu·t)·(cos(nu·t) + (mu/nu)·sin(nu·t)), which describes the drop of P₀ from its undriven value in units of the stationary dip depth, has the time derivative ((mu² + nu²)/nu)·exp(−mu·t)·sin(nu·t). -/
theorem rabi_transient_time_derivative (t mu nu : ℝ) (ht : 0 < t) (hmu : 0 < mu) (hnu : 0 < nu) :
    deriv (fun t ↦ 1 - exp ((-mu) * t) * (cos (nu * t) + mu / nu * sin (nu * t))) t = (mu ^ 2 + nu ^ 2) / nu * exp ((-mu) * t) * sin (nu * t) := by
  have hder : HasDerivAt (fun t ↦ 1 - exp ((-mu) * t) * (cos (nu * t) + mu / nu * sin (nu * t))) _ t :=
    (((hasDerivAt_id' _).const_mul (-mu)).exp.fun_mul (((hasDerivAt_id' _).const_mul nu).cos.fun_add (((hasDerivAt_id' _).const_mul nu).sin.const_mul (mu / nu)))).const_sub 1
  rw [hder.deriv]
  field_simp
  ring

end ADrivenSpinWithPumpingRelaxation
